import Mathlib

/-!
# Mandel Q of a resonantly driven transmon with pure dephasing

A two-level transmon, resonantly driven at Rabi frequency Om, radiates with energy decay rate g. White frequency noise adds pure dephasing at rate gp, so coherence decays at Gam = g/2+gp. In the Bloch equations, p is the excited population, v = Im ρ_ge, and pdot, vdot are their time derivatives. The coefficients of pdot and p in the second-order equation for p are aa = g+Gam and bb = g·Gam+Om².

The drive power is s = 2·Om²/g², the dephasing ratio x = 2·gp/g, the photon detection probability eta. Rs is the mean detected rate, taus the antibunching time (net area of the dip of the photon pair correlation below 1), Qs the long-window Mandel parameter (Fano factor minus 1), and Ds the dephasing shift of its minimum over s.

Taken as given are the Bloch equations, the formula for Rs, taus = aa/bb and Qs = −2·Rs·taus.
-/

open Real

namespace MandelQOfAResonantlyDriven

/-- The Bloch equations imply p̈ + aa·pdot + bb·p = Om²/2, where p̈ is written as −g·pdot + Om·vdot. -/
theorem bloch_equations_give_second_order_population_equation (g gp Om p v Gam aa bb pdot vdot : ℝ) (hg : 0 < g) (hgp : 0 < gp) (hOm : 0 < Om)
    (hp : 0 < p) (hv : 0 < v) (eGam : Gam = g / 2 + gp) (eaa : aa = g + Gam)
    (ebb : bb = g * Gam + Om ^ 2) (epdot : pdot = (-g) * p + Om * v)
    (evdot : vdot = (-Gam) * v + Om * (1 - 2 * p) / 2) :
    (-g) * pdot + Om * vdot + aa * pdot + bb * p = Om ^ 2 / 2 := by
  subst evdot epdot ebb eaa eGam
  ring

/-- The antibunching time aa/bb equals (3+x)/(g(1+x+s)), with x = 2·gp/g and s = 2·Om²/g². -/
theorem antibunching_time_in_dephasing_ratio_and_drive_power (g gp Om Gam aa bb : ℝ) (hg : 0 < g) (hgp : 0 < gp) (hOm : 0 < Om)
    (eGam : Gam = g / 2 + gp) (eaa : aa = g + Gam) (ebb : bb = g * Gam + Om ^ 2) :
    (3 + 2 * gp / g) / (g * (1 + 2 * gp / g + 2 * Om ^ 2 / g ^ 2)) = aa / bb := by
  subst ebb eaa eGam
  field_simp
  ring

/-- With detected rate Rs = eta·g·s/(2(1+x+s)) and antibunching time taus = (3+x)/(g(1+x+s)), the product −2·Rs·taus equals the Mandel parameter Qs = −eta·s(3+x)/(1+x+s)². -/
theorem mandel_q_from_rate_and_antibunching_time (s x eta g Qs Rs taus : ℝ) (hs : 0 < s) (hx : 0 < x) (heta : 0 < eta) (hg : 0 < g)
    (eQs : Qs = (-eta) * s * (3 + x) / (1 + x + s) ^ 2)
    (eRs : Rs = eta * g * s / (2 * (1 + x + s))) (etaus : taus = (3 + x) / (g * (1 + x + s))) :
    (-2) * Rs * taus = Qs := by
  subst etaus eRs eQs
  field_simp

/-- At x = 0 the Mandel parameter reduces to the purely radiative value −3·eta·s/(1+s)². -/
theorem mandel_q_without_dephasing (s eta : ℝ) (hs : 0 < s) (heta : 0 < eta) (hne : (1 + 0 + s) ^ 2 ≠ 0) :
    (-eta) * s * (3 + 0) / (1 + 0 + s) ^ 2 = (-3) * eta * s / (1 + s) ^ 2 := by
  ring

/-- At x = 0 and fixed s, the derivative of the detected rate with respect to x, divided by the rate, is −1/(1+s). -/
theorem relative_slope_of_detected_rate_in_dephasing (s eta g : ℝ) (hs : 0 < s) (heta : 0 < eta) (hg : 0 < g)
    (hne : eta * g * s / (2 * (1 + 0 + s)) ≠ 0) (hne1 : 2 * (1 + 0 + s) ≠ 0) :
    deriv (fun x ↦ eta * g * s / (2 * (1 + x + s))) 0 / (eta * g * s / (2 * (1 + 0 + s))) = (-1) / (1 + s) := by
  have hder : HasDerivAt (fun x ↦ eta * g * s / (2 * (1 + x + s))) _ 0 :=
    (hasDerivAt_const _ (eta * g * s)).fun_div ((((hasDerivAt_id' _).const_add 1).add_const s).const_mul 2) (by positivity)
  rw [hder.deriv]
  field_simp
  ring

/-- At x = 0 and fixed s, the derivative of the antibunching time with respect to x, divided by that time, is (s−2)/(3(1+s)). -/
theorem relative_slope_of_antibunching_time_in_dephasing (s g : ℝ) (hs : 0 < s) (hg : 0 < g) (hne : (3 + 0) / (g * (1 + 0 + s)) ≠ 0)
    (hne1 : g * (1 + 0 + s) ≠ 0) :
    deriv (fun x ↦ (3 + x) / (g * (1 + x + s))) 0 / ((3 + 0) / (g * (1 + 0 + s))) = (s - 2) / (3 * (1 + s)) := by
  have hder : HasDerivAt (fun x ↦ (3 + x) / (g * (1 + x + s))) _ 0 :=
    ((hasDerivAt_id' _).const_add 3).fun_div ((((hasDerivAt_id' _).const_add 1).add_const s).const_mul g) (by positivity)
  rw [hder.deriv]
  field_simp
  ring

/-- At x = 0 and fixed s, the derivative of the Mandel parameter with respect to x is eta·s(5−s)/(1+s)³. -/
theorem slope_of_mandel_q_in_dephasing (s eta : ℝ) (hs : 0 < s) (heta : 0 < eta) (hne : (1 + 0 + s) ^ 2 ≠ 0) :
    deriv (fun x ↦ (-eta) * s * (3 + x) / (1 + x + s) ^ 2) 0 = eta * s * (5 - s) / (1 + s) ^ 3 := by
  have hder : HasDerivAt (fun x ↦ (-eta) * s * (3 + x) / (1 + x + s) ^ 2) _ 0 :=
    (((hasDerivAt_id' _).const_add 3).const_mul ((-eta) * s)).fun_div ((((hasDerivAt_id' _).const_add 1).add_const s).fun_pow 2) (by positivity)
  rw [hder.deriv]
  field_simp
  ring

/-- At drive power s = 1, the derivative of the Mandel parameter with respect to x at x = 0 is eta/2. -/
theorem slope_of_mandel_q_in_dephasing_at_unit_drive (eta : ℝ) (heta : 0 < eta) (hne : (1 + 0 + 1) ^ 2 ≠ 0) :
    deriv (fun x ↦ (-eta) * 1 * (3 + x) / (1 + x + 1) ^ 2) 0 = eta / 2 := by
  have hder : HasDerivAt (fun x ↦ (-eta) * 1 * (3 + x) / (1 + x + 1) ^ 2) _ 0 :=
    (((hasDerivAt_id' _).const_add 3).const_mul ((-eta) * 1)).fun_div ((((hasDerivAt_id' _).const_add 1).add_const 1).fun_pow 2) (by positivity)
  rw [hder.deriv]
  ring

/-- At s = 1 and x = 0, the contribution −2·taus·∂Rs/∂x of the changing detected rate is three quarters of the slope eta/2. -/
theorem detected_rate_gives_three_quarters_of_slope (eta g : ℝ) (heta : 0 < eta) (hg : 0 < g) (hne : g * (1 + 0 + 1) ≠ 0) :
    (-2) * ((3 + 0) / (g * (1 + 0 + 1))) * deriv (fun x ↦ eta * g * 1 / (2 * (1 + x + 1))) 0 = 3 / 4 * eta / 2 := by
  have hder : HasDerivAt (fun x ↦ eta * g * 1 / (2 * (1 + x + 1))) _ 0 :=
    (hasDerivAt_const _ (eta * g * 1)).fun_div ((((hasDerivAt_id' _).const_add 1).add_const 1).const_mul 2) (by positivity)
  rw [hder.deriv]
  field_simp
  ring

/-- At s = 1 and x = 0, the contribution −2·Rs·∂taus/∂x of the changing antibunching time is one quarter of the slope eta/2. -/
theorem antibunching_time_gives_one_quarter_of_slope (eta g : ℝ) (heta : 0 < eta) (hg : 0 < g) (hne : g * (1 + 0 + 1) ≠ 0) :
    (-2) * (eta * g * 1 / (2 * (1 + 0 + 1))) * deriv (fun x ↦ (3 + x) / (g * (1 + x + 1))) 0 = 1 / 4 * eta / 2 := by
  have hder : HasDerivAt (fun x ↦ (3 + x) / (g * (1 + x + 1))) _ 0 :=
    ((hasDerivAt_id' _).const_add 3).fun_div ((((hasDerivAt_id' _).const_add 1).add_const 1).const_mul g) (by positivity)
  rw [hder.deriv]
  field_simp
  ring

/-- The Mandel parameter is the sum of the drive-independent term −eta(3+x)/(4(1+x)) and the term eta(3+x)(s−1−x)²/(4(1+x)(1+x+s)²). -/
theorem mandel_q_completed_square_in_drive_power (s x eta Qs : ℝ) (hs : 0 < s) (hx : 0 < x) (heta : 0 < eta)
    (eQs : Qs = (-eta) * s * (3 + x) / (1 + x + s) ^ 2) :
    Qs = (-eta) * (3 + x) / (4 * (1 + x)) + eta * (3 + x) * (s - 1 - x) ^ 2 / (4 * (1 + x) * (1 + x + s) ^ 2) := by
  subst eQs
  field_simp
  ring

/-- At drive power s = 1+x, the Mandel parameter equals −3·eta/4 + Ds, with dephasing shift Ds = eta·x/(2(1+x)). -/
theorem mandel_q_at_best_drive (x eta Ds : ℝ) (hx : 0 < x) (heta : 0 < eta) (eDs : Ds = eta * x / (2 * (1 + x))) :
    (-eta) * (1 + x) * (3 + x) / (1 + x + (1 + x)) ^ 2 = (-3) * eta / 4 + Ds := by
  subst eDs
  field_simp
  ring

end MandelQOfAResonantlyDriven
